import Mathlib

/-!
# Thermal noise and drift of a macrospin under spin torque

A single macrospin with a perpendicular easy axis has the energy E_b sin²θ, where θ is the polar angle of the magnetisation; there is no applied field. A damping-like spin torque of angle-independent amplitude drives it away from the pole θ = 0. The thermal field is isotropic Gaussian white noise (Stratonovich), with a strength independent of the current, and the temperature T is constant. At zero current it produces the Boltzmann distribution.

The symbols are z = cos θ, x = 1 − cos θ and d = E_b/(k_B T), the energy barrier over the thermal energy. Rates refer to the reduced time τ = αγμ₀H_k t/(1 + α²), with time t, Gilbert damping α, gyromagnetic ratio γ and anisotropy field H_k. In this time the diffusion constant is 1/(2d). At the critical current the deterministic rate of change of x is x²(2 − x).
-/

open Real

namespace ThermalNoiseAndDriftOfA

/-- For z > 0, the unnormalised zero-current Boltzmann density exp(d z²) has a derivative in z which, multiplied by the diffusion constant 1/(2d), equals z times the density. -/
theorem boltzmann_drift_eq_diffusion (z d : ℝ) (hz : 0 < z) (hd : 0 < d) :
    deriv (fun z ↦ exp (d * z ^ 2)) z / (2 * d) = z * exp (d * z ^ 2) := by
  have hder : HasDerivAt (fun z ↦ exp (d * z ^ 2)) _ z :=
    (((hasDerivAt_id' _).fun_pow 2).const_mul d).exp
  rw [hder.deriv]
  field_simp
  ring

/-- For x > 0, the noise contribution to the mean rate of change of x, which is the derivative of x(2 − x) in x divided by 2d, and the deterministic rate x²(2 − x) at the critical current add up to (1 − x)/d + x²(2 − x). -/
theorem mean_rate_of_x_at_critical_current (x d : ℝ) (hx : 0 < x) (hd : 0 < d) :
    deriv (fun x ↦ x * (2 - x)) x / (2 * d) + x ^ 2 * (2 - x) = (1 - x) / d + x ^ 2 * (2 - x) := by
  have hder : HasDerivAt (fun x ↦ x * (2 - x)) _ x :=
    (hasDerivAt_id' _).fun_mul ((hasDerivAt_id' _).const_sub 2)
  rw [hder.deriv]
  ring

end ThermalNoiseAndDriftOfA
